import Mathlib

/-!
# Kinetically equivalent reaction paths and diffusion to contact

In an ideal dilute solution, fast equilibria link the reactants of two paths, such as HA + B and A⁻ + BH⁺. Here y is [H⁺], xA and xB are the acid constants of HA and BH⁺, and cA = [HA] + [A⁻] and cB = [B] + [BH⁺] are totals. fHA, fA, fB and fBH are the concentrations of HA, A⁻, B and BH⁺, and k is the rate constant of HA + B.

At temperature temp, with gas constant gasc, a first path has prefactor pre and activation energy Eact. Converting its reactants into those of a second path has standard enthalpy dH and entropy dS, all constant.

For species Y diffusing to one X, a is the centre-to-centre contact distance, Dd the sum of the diffusion coefficients, cinf the concentration of Y far away, Jx the steady inward flow, and kap the consumption rate at contact divided by the contact concentration.
-/

open Real

namespace KineticallyEquivalentReactionPathsAndDiffusion

/-- With both acid–base pairs at equilibrium, the rate k[HA][B] equals the rate of A⁻ + BH⁺ with rate constant k·xB/xA, at every positive [H⁺]. -/
theorem rate_eq_rate_of_proton_shifted_pair (y xA xB cA cB k fA fB fBH fHA : ℝ) (hy : 0 < y) (hxA : 0 < xA) (hxB : 0 < xB)
    (hcA : 0 < cA) (hcB : 0 < cB) (hk : 0 < k) (efA : fA = cA * xA / (y + xA))
    (efB : fB = cB * xB / (y + xB)) (efBH : fBH = cB * y / (y + xB))
    (efHA : fHA = cA * y / (y + xA)) :
    k * fHA * fB = k * xB / xA * fA * fBH := by
  subst efHA efBH efB efA
  field_simp

/-- Dividing the Arrhenius rate constant of the first path by the equilibrium constant for converting its reactants into those of the second gives a rate constant with activation energy Eact − dH. -/
theorem activation_energy_of_equivalent_path (temp gasc Eact dH dS pre : ℝ) (htemp : 0 < temp) (hgasc : 0 < gasc) (hEact : 0 < Eact)
    (hdH : 0 < dH) (hdS : 0 < dS) (hpre : 0 < pre) :
    gasc * temp ^ 2 * deriv (fun temp ↦ log (pre * exp ((-Eact) / (gasc * temp)) / exp ((-dH) / (gasc * temp) + dS / gasc))) temp = Eact - dH := by
  have hder : HasDerivAt (fun temp ↦ log (pre * exp ((-Eact) / (gasc * temp)) / exp ((-dH) / (gasc * temp) + dS / gasc))) _ temp :=
    ((((hasDerivAt_const _ (-Eact)).fun_div ((hasDerivAt_id' _).const_mul gasc) (by positivity)).exp.const_mul pre).fun_div (((hasDerivAt_const _ (-dH)).fun_div ((hasDerivAt_id' _).const_mul gasc) (by positivity)).add_const (dS / gasc)).exp (by positivity)).log (by positivity)
  rw [hder.deriv]
  field_simp
  ring

/-- The flow Jx = 4π·Dd·a·kap·cinf/(4π·Dd·a + kap) equals kap times the contact concentration cinf − Jx/(4π·Dd·a). -/
theorem diffusive_flow_eq_consumption_at_contact (a Dd kap cinf Jx : ℝ) (ha : 0 < a) (hDd : 0 < Dd) (hkap : 0 < kap) (hcinf : 0 < cinf)
    (eJx : Jx = cinf * 4 * π * Dd * a * kap / (4 * π * Dd * a + kap)) :
    kap * (cinf - Jx / (4 * π * Dd * a)) = Jx := by
  subst eJx
  field_simp
  ring

end KineticallyEquivalentReactionPathsAndDiffusion
